import Mathlib

/-!
# Spin valve with unequal tunnel contacts

A diffusive channel (length t, resistance per length ρ, spin-diffusion length L) joins two spin-conserving tunnel contacts; x = t/L and rn = ρL. A contact with resistance parameter r and spin asymmetry cs has resistances 2r(1∓cs) for spin up/down. It carries currents (Ic±J1)/2, with charge current Ic and spin current J1, at voltage drops dropUp and dropDn.

For the whole valve, r is the mean of the contact parameters r1 = r(1+d) and r2 = r(1−d), with mismatch d. The formulas for the parallel resistance RPs and the antiparallel-minus-parallel difference dRs are taken as given; Ds is the determinant of the equations for the contact spin currents. For x ≪ 1 and rn·x ≪ (1−cs²)r, the magnetoresistance dRs/RPs is approximately cs²/(1−cs²) times the reduction factor 1/(1/(1−d²) + u), where u = r·x/(2rn). The plateau is u ≪ 1.
-/

open Real

namespace SpinValveWithUnequalTunnelContacts

/-- The mean of the spin-up and spin-down voltage drops across a contact is r(Ic − cs·J1). -/
theorem spin_averaged_drop_across_contact (r J1 Ic cs dropDn dropUp : ℝ) (hr : 0 < r) (hJ1 : 0 < J1) (hIc : 0 < Ic) (hcs : 0 < cs)
    (edropDn : dropDn = 2 * r * (1 + cs) * (Ic - J1) / 2)
    (edropUp : dropUp = 2 * r * (1 - cs) * (Ic + J1) / 2) :
    (dropUp + dropDn) / 2 = r * (Ic - cs * J1) := by
  subst edropUp edropDn
  ring

/-- The drop of the spin accumulation across a contact, half the difference of the spin-up and spin-down voltage drops, is r(J1 − cs·Ic). -/
theorem spin_accumulation_drop_across_contact (r J1 Ic cs dropDn dropUp : ℝ) (hr : 0 < r) (hJ1 : 0 < J1) (hIc : 0 < Ic) (hcs : 0 < cs)
    (edropDn : dropDn = 2 * r * (1 + cs) * (Ic - J1) / 2)
    (edropUp : dropUp = 2 * r * (1 - cs) * (Ic + J1) / 2) :
    (dropUp - dropDn) / 2 = r * (J1 - cs * Ic) := by
  subst edropUp edropDn
  ring

/-- The expression for the antiparallel-minus-parallel resistance dRs is unchanged when the two contact resistances are exchanged, d → −d. -/
theorem resistance_difference_invariant_under_contact_exchange (x rn r cs d r1 r2 Ds dRs : ℝ) (hx : 0 < x) (hrn : 0 < rn) (hr : 0 < r) (hcs : 0 < cs)
    (hd : 0 < d) (hne : Ds * sinh x ≠ 0)
    (hne1 : (r * (1 + (-d)) * (r * (1 - (-d))) + 2 * r * rn * cosh x / sinh x + rn ^ 2) * sinh x ≠ 0)
    (er1 : r1 = r * (1 + d)) (er2 : r2 = r * (1 - d))
    (eDs : Ds = r1 * r2 + 2 * r * rn * cosh x / sinh x + rn ^ 2)
    (edRs : dRs = 4 * cs ^ 2 * r1 * r2 * rn / (Ds * sinh x)) :
    4 * cs ^ 2 * (r * (1 + (-d))) * (r * (1 - (-d))) * rn / ((r * (1 + (-d)) * (r * (1 - (-d))) + 2 * r * rn * cosh x / sinh x + rn ^ 2) * sinh x) = dRs := by
  subst edRs eDs er2 er1
  ring

/-- The expression for the parallel resistance RPs is unchanged when the two contact resistances are exchanged, d → −d. -/
theorem parallel_resistance_invariant_under_contact_exchange (x rn r cs d r1 r2 Ds RPs : ℝ) (hx : 0 < x) (hrn : 0 < rn) (hr : 0 < r) (hcs : 0 < cs)
    (hd : 0 < d) (hne : Ds ≠ 0)
    (hne1 : r * (1 + (-d)) * (r * (1 - (-d))) + 2 * r * rn * cosh x / sinh x + rn ^ 2 ≠ 0)
    (er1 : r1 = r * (1 + d)) (er2 : r2 = r * (1 - d))
    (eDs : Ds = r1 * r2 + 2 * r * rn * cosh x / sinh x + rn ^ 2)
    (eRPs : RPs = 2 * r * (1 - cs ^ 2) + rn * x + 2 * cs ^ 2 * rn * (r1 * r2 * tanh (x / 2) + r * rn) / Ds) :
    2 * r * (1 - cs ^ 2) + rn * x + 2 * cs ^ 2 * rn * (r * (1 + (-d)) * (r * (1 - (-d))) * tanh (x / 2) + r * rn) / (r * (1 + (-d)) * (r * (1 - (-d))) + 2 * r * rn * cosh x / sinh x + rn ^ 2) = RPs := by
  subst eRPs eDs er2 er1
  ring

/-- The quantity x·Ds − 2(r1·r2·tanh(x/2) + r·rn), which is cs²·rn·x minus the last term of RPs in units of cs²·rn/Ds, equals r1·r2·(x − 2 tanh(x/2)) + 2r·rn·(x coth x − 1) + x·rn². -/
theorem parallel_resistance_last_term_gap_decomposition (x rn r d r1 r2 Ds : ℝ) (hx : 0 < x) (hrn : 0 < rn) (hr : 0 < r) (hd : 0 < d)
    (er1 : r1 = r * (1 + d)) (er2 : r2 = r * (1 - d))
    (eDs : Ds = r1 * r2 + 2 * r * rn * cosh x / sinh x + rn ^ 2) :
    x * Ds - 2 * (r1 * r2 * tanh (x / 2) + r * rn) = r1 * r2 * (x - 2 * tanh (x / 2)) + 2 * r * rn * (x * cosh x / sinh x - 1) + x * rn ^ 2 := by
  subst eDs er2 er1
  ring

/-- At u = 0, the reduction factor of the approximate magnetoresistance equals 1 − d². -/
theorem reduction_factor_on_plateau (d : ℝ) (hd : 0 < d) (hne : 1 / (1 - d ^ 2) + 0 ≠ 0) (hne1 : 1 - d ^ 2 ≠ 0) :
    1 / (1 / (1 - d ^ 2) + 0) = 1 - d ^ 2 := by
  field_simp
  ring

/-- At u = 1/(1 − d²), the reduction factor of the approximate magnetoresistance equals (1 − d²)/2, half its plateau value. -/
theorem reduction_factor_halved_at_upper_edge (d : ℝ) (hd : 0 < d) (hne : 1 / (1 - d ^ 2) + 1 / (1 - d ^ 2) ≠ 0) (hne1 : 1 - d ^ 2 ≠ 0) :
    1 / (1 / (1 - d ^ 2) + 1 / (1 - d ^ 2)) = (1 - d ^ 2) / 2 := by
  field_simp
  ring

end SpinValveWithUnequalTunnelContacts
